import Mathlib

/-!
# The Ising four-spin function: cross-ratio and indicial polynomial of the BPZ equation

In a unitary conformal field theory with central charge c = 1/2, the spin field σ has weights (1/16, 1/16). Global conformal invariance gives ⟨σ(z1)σ(z2)σ(z3)σ(z4)⟩ = |(z1 − z2)(z3 − z4)|^(−1/4) G, where G depends on the cross-ratio η = (z1 − z2)(z3 − z4)/((z1 − z3)(z2 − z4)) and its conjugate. In the theorems, the spin positions z1, z2, z3, z4 are positive real numbers, and et is η.

The vanishing of a level-two state leads to the Belavin–Polyakov–Zamolodchikov (BPZ) equation for f = |η|^(−1/4) G:

(4/3) f″ + (1 − 2η) f′/q − f/(16q²) = 0,

with q = η(1 − η) and primes denoting derivatives in η. The symbol p is the exponent in the trial behaviour f ∼ η^p near η = 0, which gives the indicial polynomial (4/3)p(p − 1) + p − 1/16.
-/

open Real

namespace TheIsingFourSpinFunctionCross

/-- For positive real positions with (z1 − z3)(z2 − z4) ≠ 0, one minus the cross-ratio equals (z1 − z4)(z2 − z3)/((z1 − z3)(z2 − z4)). -/
theorem one_sub_cross_ratio (z1 z2 z3 z4 et : ℝ) (hz1 : 0 < z1) (hz2 : 0 < z2) (hz3 : 0 < z3) (hz4 : 0 < z4)
    (hne : (z1 - z3) * (z2 - z4) ≠ 0)
    (eet : et = (z1 - z2) * (z3 - z4) / ((z1 - z3) * (z2 - z4))) :
    1 - et = (z1 - z4) * (z2 - z3) / ((z1 - z3) * (z2 - z4)) := by
  subst eet
  grind

/-- For p > 0, the indicial polynomial (4/3)p(p − 1) + p − 1/16 of the BPZ equation factors as (4/3)(p + 1/8)(p − 3/8). -/
theorem bpz_indicial_polynomial_factorization (p : ℝ) (hp : 0 < p) :
    4 / 3 * p * (p - 1) + p - 1 / 16 = 4 / 3 * (p + 1 / 8) * (p - 3 / 8) := by
  ring

end TheIsingFourSpinFunctionCross
